import Mathlib

/-!
# Gel point of a randomly crosslinked resist of monomers and trimers

A negative resist has a fraction ws of its repeat units in trimers and 1−ws in monomers; P_w is its weight-average chain length. Each unit independently bears a crosslink to a random partner with probability qs, and clusters are loop-free trees in an infinite system. A unit is crosslinked to a trimer with probability xs = qs·ws. The probability v that the branch along a unit's crosslink, if any, is finite obeys v = F(v), where F(v) = 1−qs+qs(1−ws+ws·v²). The gel fraction, the fraction of units in infinite clusters, is g = 1−(1−ws)v−ws·v³. Gel appears above the crosslink probability q_c = 1/(2ws). The variable z stands for v in the theorems on F, and for the crosslink probability in the theorem on the slope of g.
-/

open Real

namespace GelPointOfARandomlyCrosslinked

/-- The number-average chain length of the monomer–trimer mixture, 1/(1 − ws + ws/3), equals 3/(3 − 2ws). -/
theorem number_average_length_of_mixture (ws : ℝ) (hws : 0 < ws) (hne : 1 - ws + ws / 3 ≠ 0) (hne1 : 3 - 2 * ws ≠ 0) :
    1 / (1 - ws + ws / 3) = 3 / (3 - 2 * ws) := by
  field_simp
  ring

/-- The weight-average chain length P_w of the monomer–trimer mixture, (1 − ws) + 3ws, equals 1 + 2ws. -/
theorem weight_average_length_of_mixture (ws : ℝ) (hws : 0 < ws) :
    1 - ws + 3 * ws = 1 + 2 * ws := by
  ring

/-- The branch function F(z) equals 1 − qs·ws + qs·ws·z², so it depends on qs and ws only through the probability qs·ws of a crosslink to a trimer. -/
theorem branch_function_in_terms_of_trimer_link_probability (z ws qs : ℝ) (hz : 0 < z) (hws : 0 < ws) (hqs : 0 < qs) :
    1 - qs + qs * (1 - ws + ws * z ^ 2) = 1 - qs * ws + qs * ws * z ^ 2 := by
  ring

/-- For xs > 0, the value v = (1 − xs)/xs solves the branch equation v = 1 − xs + xs·v². -/
theorem second_root_solves_branch_equation (xs : ℝ) (hxs : 0 < xs) :
    1 - xs + xs * ((1 - xs) / xs) ^ 2 = (1 - xs) / xs := by
  field_simp
  ring

/-- The discriminant 1 − 4xs(1 − xs) of the branch equation equals (1 − 2xs)². -/
theorem branch_equation_discriminant_is_square (xs : ℝ) (hxs : 0 < xs) :
    1 - 4 * xs * (1 - xs) = (1 - 2 * xs) ^ 2 := by
  ring

/-- With the root v = 1/(z·ws) − 1 inserted into the gel fraction g, the derivative of g with respect to the crosslink probability z at z = q_c = 1/(2ws) equals 2P_w/q_c, where P_w = 1 + 2ws. -/
theorem gel_fraction_slope_at_threshold (ws : ℝ) (hws : 0 < ws) :
    deriv (fun z ↦ 1 - (1 - ws) * (1 / (z * ws) - 1) - ws * (1 / (z * ws) - 1) ^ 3) (1 / (2 * ws)) = 2 * (1 + 2 * ws) / (1 / (2 * ws)) := by
  have hder : HasDerivAt (fun z ↦ 1 - (1 - ws) * (1 / (z * ws) - 1) - ws * (1 / (z * ws) - 1) ^ 3) _ (1 / (2 * ws)) :=
    (((((hasDerivAt_const _ 1).fun_div ((hasDerivAt_id' _).mul_const ws) (by positivity)).sub_const 1).const_mul (1 - ws)).const_sub 1).fun_sub (((((hasDerivAt_const _ 1).fun_div ((hasDerivAt_id' _).mul_const ws) (by positivity)).sub_const 1).fun_pow 3).const_mul ws)
  rw [hder.deriv]
  field_simp
  ring

/-- For the monomer–trimer mixture, the derivative of the branch function F(z) at z = 1 equals qs(P_w − 1), where P_w = 1 + 2ws. -/
theorem branch_function_slope_at_one (ws qs : ℝ) (hws : 0 < ws) (hqs : 0 < qs) :
    deriv (fun z ↦ 1 - qs + qs * (1 - ws + ws * z ^ 2)) 1 = qs * (1 + 2 * ws - 1) := by
  have hder : HasDerivAt (fun z ↦ 1 - qs + qs * (1 - ws + ws * z ^ 2)) _ 1 :=
    (((((hasDerivAt_id' _).fun_pow 2).const_mul ws).const_add (1 - ws)).const_mul qs).const_add (1 - qs)
  rw [hder.deriv]
  ring

end GelPointOfARandomlyCrosslinked
